import Mathlib

/-!
# Gate charging and channel conductance of a switch transistor

An n-channel switch transistor is turned on by an ideal driver that steps from a low to a high level at time zero. The gate, initially at the low level, has a constant capacitance charged through a resistor. Here t is the time after the step, ta the time constant (gate resistance times gate capacitance), B the high level, and A the step height (high minus low level). The gate voltage is B − A·exp(−t/ta).

The source is at 0 V, and the threshold voltage is constant. The symbol u is the overdrive (gate voltage minus threshold voltage), b the constant transconductance parameter, and w the drain-source voltage. For u > 0 and 0 ≤ w ≤ u, the drain current is taken to be b·(u·w − w²/2). The on-resistance is defined as the reciprocal of this current's derivative with respect to w at w = 0.
-/

open Real

namespace GateChargingAndChannelConductanceOf

/-- For positive t, ta, A and B, the gate voltage v(t) = B − A·exp(−t/ta) satisfies the charging equation ta·dv/dt = B − v. -/
theorem gate_voltage_satisfies_charging_equation (t ta A B : ℝ) (ht : 0 < t) (hta : 0 < ta) (hA : 0 < A) (hB : 0 < B) :
    ta * deriv (fun t ↦ B - A * exp ((-t) / ta)) t = B - (B - A * exp ((-t) / ta)) := by
  have hder : HasDerivAt (fun t ↦ B - A * exp ((-t) / ta)) _ t :=
    (((hasDerivAt_id' _).fun_neg.div_const ta).exp.const_mul A).const_sub B
  rw [hder.deriv]
  field_simp
  ring

/-- For positive b and overdrive u, the derivative of the drain current b·(u·w − w²/2) with respect to the drain-source voltage w, taken at w = 0, equals b·u. This is the small-signal channel conductance. -/
theorem channel_conductance_at_zero_drain_source_voltage (b u : ℝ) (hb : 0 < b) (hu : 0 < u) :
    deriv (fun w ↦ b * (u * w - w ^ 2 / 2)) 0 = b * u := by
  have hder : HasDerivAt (fun w ↦ b * (u * w - w ^ 2 / 2)) _ 0 :=
    (((hasDerivAt_id' _).const_mul u).fun_sub (((hasDerivAt_id' _).fun_pow 2).div_const 2)).const_mul b
  rw [hder.deriv]
  ring

end GateChargingAndChannelConductanceOf
